import Mathlib

/-!
# Recombination in a doped silicon layer: total rate and Auger exponent

A uniform silicon layer at open circuit contains fully ionised acceptors of density N. The electron density n and hole density p obey neutrality, p = n + N, and np = u². Their mean is s = √(u² + N²/4).

The recombination rate per volume, Rf, adds three parts: Shockley–Read–Hall recombination through a deep level without emission terms, np/(tp·n + tn·p), with electron and hole capture times tn and tp; radiative recombination, B·np; and Auger recombination, (C1·n + C2·p)·np. Abbreviations are A = 1/(tn + tp), C = C1 + C2, aS = (tn − tp)/(tn + tp) and cA = (C2 − C1)/(C2 + C1).

The Auger exponent is d ln(Auger rate)/d ln u at fixed N, given by the formula 2 + u²/(s(s + cA·N/2)). The theorems on it write s and cA out in full.
-/

open Real

namespace RecombinationInADopedSiliconLayer

/-- The total recombination rate, given by the electron and hole densities, equals an expression in u, the mean carrier density s, the doping N and the asymmetries aS and cA. -/
theorem recombination_rate_in_terms_of_mean_density (u N tn tp B C1 C2 A C s n p Rf aS cA : ℝ) (hu : 0 < u) (hN : 0 < N) (htn : 0 < tn)
    (htp : 0 < tp) (hB : 0 < B) (hC1 : 0 < C1) (hC2 : 0 < C2) (hne : tp * n + tn * p ≠ 0)
    (hne1 : s + aS * N / 2 ≠ 0) (eA : A = 1 / (tn + tp)) (eC : C = C1 + C2)
    (es : s = √(u ^ 2 + N ^ 2 / 4)) (en : n = s - N / 2) (ep : p = s + N / 2)
    (eRf : Rf = u ^ 2 / (tp * n + tn * p) + B * u ^ 2 + (C1 * n + C2 * p) * u ^ 2)
    (eaS : aS = (tn - tp) / (tn + tp)) (ecA : cA = (C2 - C1) / (C2 + C1)) :
    Rf = A * u ^ 2 / (s + aS * N / 2) + B * u ^ 2 + C * u ^ 2 * (s + cA * N / 2) := by
  subst ecA eaS eRf ep en es eC eA
  field_simp
  ring

/-- With N = 0, the formula for the Auger exponent gives 3. -/
theorem auger_exponent_eq_three_at_zero_doping (u C1 C2 : ℝ) (hu : 0 < u) (hC1 : 0 < C1) (hC2 : 0 < C2)
    (hne : √(u ^ 2 + 0 ^ 2 / 4) * (√(u ^ 2 + 0 ^ 2 / 4) + (C2 - C1) / (C2 + C1) * 0 / 2) ≠ 0) :
    2 + u ^ 2 / (√(u ^ 2 + 0 ^ 2 / 4) * (√(u ^ 2 + 0 ^ 2 / 4) + (C2 - C1) / (C2 + C1) * 0 / 2)) = 3 := by
  grind

/-- With u set to 0 and N positive, the formula for the Auger exponent gives 2. -/
theorem auger_exponent_formula_eq_two_at_zero_u (N C1 C2 : ℝ) (hN : 0 < N) (hC1 : 0 < C1) (hC2 : 0 < C2)
    (hne : √(0 ^ 2 + N ^ 2 / 4) * (√(0 ^ 2 + N ^ 2 / 4) + (C2 - C1) / (C2 + C1) * N / 2) ≠ 0) :
    2 + 0 ^ 2 / (√(0 ^ 2 + N ^ 2 / 4) * (√(0 ^ 2 + N ^ 2 / 4) + (C2 - C1) / (C2 + C1) * N / 2)) = 2 := by
  ring

end RecombinationInADopedSiliconLayer
